import Mathlib

/-!
# Lotz ionisation rate and the exponential integral

A metal ion M⁺ is ionised by electron impact. The electrons have an isotropic, non-relativistic Maxwellian velocity distribution with temperature T, expressed as an energy, and the ion is at rest. For a subshell with binding energy P, the Lotz cross section at electron kinetic energy ε is proportional to ln(ε/P)/(εP) for ε ≥ P and zero below. The rate coefficient of the subshell then contains the integral of ln u · exp(−xu) over u from 1 to ∞, which equals E₁(x)/x. Here u = ε/P is the reduced electron energy and x = P/T is the reduced binding energy. The exponential integral E₁(x) is the integral of exp(−t)/t over t from x to ∞, with t as the integration variable. The function exp(−t)/(t + 1) serves as a trial function for a lower bound on E₁.
-/

open Real

namespace LotzIonisationRateAndTheExponential

/-- The derivative of −ln u · exp(−xu)/x with respect to the reduced energy u is the Lotz rate integrand ln u · exp(−xu) minus exp(−xu)/(xu). -/
theorem deriv_boundary_term_of_lotz_integral (u x : ℝ) (hu : 0 < u) (hx : 0 < x) :
    deriv (fun u ↦ (-log u) * exp ((-x) * u) / x) u = log u * exp ((-x) * u) - exp ((-x) * u) / (x * u) := by
  have hder : HasDerivAt (fun u ↦ (-log u) * exp ((-x) * u) / x) _ u :=
    (((hasDerivAt_id' _).log (by positivity)).fun_neg.fun_mul ((hasDerivAt_id' _).const_mul (-x)).exp).div_const x
  rw [hder.deriv]
  field_simp
  ring

/-- The negative derivative of the trial function exp(−t)/(t + 1) with respect to t is exp(−t) · (t + 2)/(t + 1)², for positive t. -/
theorem neg_deriv_trial_function (t : ℝ) (ht : 0 < t) :
    -deriv (fun t ↦ exp (-t) / (t + 1)) t = exp (-t) * (t + 2) / (t + 1) ^ 2 := by
  have hder : HasDerivAt (fun t ↦ exp (-t) / (t + 1)) _ t :=
    (hasDerivAt_id' _).fun_neg.exp.fun_div ((hasDerivAt_id' _).add_const 1) (by positivity)
  rw [hder.deriv]
  ring

/-- For positive t, the factor 1/t in the integrand of E₁ exceeds the factor (t + 2)/(t + 1)² from the trial function by 1/(t(t + 1)²). -/
theorem one_div_sub_trial_factor (t : ℝ) (ht : 0 < t) :
    1 / t - (t + 2) / (t + 1) ^ 2 = 1 / (t * (t + 1) ^ 2) := by
  field_simp
  ring

end LotzIonisationRateAndTheExponential
